import Mathlib

/-!
# Surface energy density and ripple growth on a strained SiGe film

A strained, elastically isotropic SiGe film grows with a traction-free surface ripple Aa·cos(k·y), y being lateral position. Es is Young's modulus, nus Poisson's ratio, gs the surface energy, xs the germanium fraction. Counting compression positive, st is the tangential surface stress across the ridges and es the misfit strain, fixed along them; in the composition theorem the strain is es·xs instead. To first order in slope, st = σ(1 − 2k·Aa·cos(k·y)) with σ = Es·es/(1−nus), and surface diffusion amplifies the unfaceted ripple at rate Bs·k³(Ws − gs·k). Here Bs is the kinetic coefficient, Ws = 2(1+nus)U₀, and U₀ = Es·es²/(1−nus). Wx is Ws at composition xs; hx is the reciprocal maximum growth rate, proportional to the thickness at which the unfaceted ripple reaches a given amplitude. Ts is absolute temperature, and Qs the diffusion activation energy divided by Boltzmann's constant.
-/

open Real

namespace SurfaceEnergyDensityAndRippleGrowth

/-- With stress st across the ridges and Es·es + nus·st along them, the plane-stress elastic energy density equals Es·es²/2 + (1 − nus²)·st²/(2Es). -/
theorem surface_elastic_energy_at_fixed_ridge_strain (st Es es nus : ℝ) (hst : 0 < st) (hEs : 0 < Es) (hes : 0 < es) (hnus : 0 < nus) :
    (st ^ 2 + (Es * es + nus * st) ^ 2 - 2 * nus * st * (Es * es + nus * st)) / (2 * Es) = Es * es ^ 2 / 2 + (1 - nus ^ 2) * st ^ 2 / (2 * Es) := by
  field_simp
  ring

/-- At zero ripple amplitude, the elastic energy density at the surface equals the biaxial flat-film value U₀ = Es·es²/(1 − nus). -/
theorem surface_elastic_energy_at_zero_amplitude_eq_flat_film_energy (y k Es es nus : ℝ) (hy : 0 < y) (hk : 0 < k) (hEs : 0 < Es) (hes : 0 < es)
    (hnus : 0 < nus) (hne : 1 - nus ≠ 0) :
    Es * es ^ 2 / 2 + (1 - nus ^ 2) * (Es * es / (1 - nus) * (1 - 2 * k * 0 * cos (k * y))) ^ 2 / (2 * Es) = Es * es ^ 2 / (1 - nus) := by
  field_simp
  ring

/-- The derivative of the surface elastic energy density with respect to the ripple amplitude, taken at zero amplitude, is −2(1 + nus)·U₀·k·cos(k·y). -/
theorem surface_elastic_energy_first_order_in_amplitude (y k Es es nus : ℝ) (hy : 0 < y) (hk : 0 < k) (hEs : 0 < Es) (hes : 0 < es)
    (hnus : 0 < nus) (hne : 1 - nus ≠ 0) :
    deriv (fun Aa ↦ Es * es ^ 2 / 2 + (1 - nus ^ 2) * (Es * es / (1 - nus) * (1 - 2 * k * Aa * cos (k * y))) ^ 2 / (2 * Es)) 0 = (-2) * (1 + nus) * Es * es ^ 2 / (1 - nus) * k * cos (k * y) := by
  have hder : HasDerivAt (fun Aa ↦ Es * es ^ 2 / 2 + (1 - nus ^ 2) * (Es * es / (1 - nus) * (1 - 2 * k * Aa * cos (k * y))) ^ 2 / (2 * Es)) _ 0 :=
    ((((((((hasDerivAt_id' _).const_mul (2 * k)).mul_const (cos (k * y))).const_sub 1).const_mul (Es * es / (1 - nus))).fun_pow 2).const_mul (1 - nus ^ 2)).div_const (2 * Es)).const_add (Es * es ^ 2 / 2)
  rw [hder.deriv]
  grind

/-- At the wavenumber k = 3Ws/(4gs), the ripple growth rate Bs·k³(Ws − gs·k) equals 27·Bs·Ws⁴/(256·gs³). -/
theorem growth_rate_at_selected_wavenumber (gs Ws Bs : ℝ) (hgs : 0 < gs) (hWs : 0 < Ws) (hBs : 0 < Bs) :
    Bs * (3 * Ws / (4 * gs)) ^ 3 * (Ws - gs * (3 * Ws / (4 * gs))) = 27 * Bs * Ws ^ 4 / (256 * gs ^ 3) := by
  field_simp
  ring

/-- At the maximum slope k·Aa = 1/4, the first-order elastic energy density at a crest, U₀[1 − 2(1 + nus)·k·Aa], equals Es·es²/2, the energy density for zero stress across the ridges. -/
theorem linearized_crest_energy_meets_floor_at_slope_one_quarter (Es es nus : ℝ) (hEs : 0 < Es) (hes : 0 < es) (hnus : 0 < nus) (hne : 1 - nus ≠ 0) :
    Es * es ^ 2 / (1 - nus) * (1 - 2 * (1 + nus) * (1 / 4)) = Es * es ^ 2 / 2 := by
  field_simp
  ring

/-- With Wx proportional to xs² and the other parameters fixed, the reciprocal maximum growth rate hx = 256·gs³/(27·Bs·Wx⁴) has logarithmic derivative (xs/hx)·dhx/dxs = −8. -/
theorem reciprocal_growth_rate_composition_exponent_eq_neg_eight (Es es gs Bs xs nus Wx hx : ℝ) (hEs : 0 < Es) (hes : 0 < es) (hgs : 0 < gs)
    (hBs : 0 < Bs) (hxs : 0 < xs) (hnus : 0 < nus) (hne : 1 - nus ≠ 0)
    (hne1 : 27 * Bs * Wx ^ 4 ≠ 0) (hne2 : hx ≠ 0)
    (hne3 : 27 * Bs * (2 * (1 + nus) * Es * (es * xs) ^ 2 / (1 - nus)) ^ 4 ≠ 0)
    (eWx : Wx = 2 * (1 + nus) * Es * (es * xs) ^ 2 / (1 - nus))
    (ehx : hx = 256 * gs ^ 3 / (27 * Bs * Wx ^ 4)) :
    xs * deriv (fun xs ↦ 256 * gs ^ 3 / (27 * Bs * (2 * (1 + nus) * Es * (es * xs) ^ 2 / (1 - nus)) ^ 4)) xs / hx = -8 := by
  subst ehx eWx
  have hder : HasDerivAt (fun xs ↦ 256 * gs ^ 3 / (27 * Bs * (2 * (1 + nus) * Es * (es * xs) ^ 2 / (1 - nus)) ^ 4)) _ xs :=
    (hasDerivAt_const _ (256 * gs ^ 3)).fun_div (((((((hasDerivAt_id' _).const_mul es).fun_pow 2).const_mul (2 * (1 + nus) * Es)).div_const (1 - nus)).fun_pow 4).const_mul (27 * Bs)) hne3
  rw [hder.deriv]
  grind

/-- The factor Ts·exp(Qs/Ts), which carries the temperature dependence of the ripple's e-folding thickness for Arrhenius diffusion, has derivative (1 − Qs/Ts)·exp(Qs/Ts) with respect to Ts. -/
theorem temperature_derivative_of_growth_thickness_factor (Ts Qs : ℝ) (hTs : 0 < Ts) (hQs : 0 < Qs) :
    deriv (fun Ts ↦ Ts * exp (Qs / Ts)) Ts = (1 - Qs / Ts) * exp (Qs / Ts) := by
  have hder : HasDerivAt (fun Ts ↦ Ts * exp (Qs / Ts)) _ Ts :=
    (hasDerivAt_id' _).fun_mul ((hasDerivAt_const _ Qs).fun_div (hasDerivAt_id' _) (by positivity)).exp
  rw [hder.deriv]
  field_simp
  ring

end SurfaceEnergyDensityAndRippleGrowth
